import Mathlib

/-!
# Energy transfer in a collision between an ion and a film atom

An ion of mass m strikes a film atom of mass M that is at rest. The collision is binary, non-relativistic and elastic, and forces from neighbouring atoms are left out. The ion has momentum p before the collision. The atom leaves with momentum q, at the angle phi to the ion's incoming direction; p and q are magnitudes.

For head-on collisions, v is the ion's incoming speed. There the two particles repel each other with the force (A0/a)·exp(−r/a), where r is their separation, A0 the strength of the repulsion and a its range. The time t is counted from closest approach.
-/

open Real

namespace EnergyTransferInACollisionBetween

/-- If the struck atom recoils at an angle phi > 0 with momentum q = 2Mp·cos(phi)/(m + M), its kinetic energy is the ion's incoming kinetic energy p²/(2m) times 4mM/(m + M)² times cos²(phi). -/
theorem recoil_energy_from_recoil_momentum (m M p phi q : ℝ) (hm : 0 < m) (hM : 0 < M) (hp : 0 < p) (hphi : 0 < phi)
    (eq : q = 2 * M * p * cos phi / (m + M)) :
    q ^ 2 / (2 * M) = 4 * m * M / (m + M) ^ 2 * p ^ 2 / (2 * m) * (cos phi) ^ 2 := by
  subst eq
  field_simp
  ring

/-- For the separation a·ln(2·A0/(μv²)) + 2a·ln(cosh(vt/(2a))), with the reduced mass μ = mM/(m + M), the rate of change with time is v·tanh(vt/(2a)) at every time t after closest approach. -/
theorem deriv_separation_eq_speed_mul_tanh (m M v a t A0 : ℝ) (hm : 0 < m) (hM : 0 < M) (hv : 0 < v) (ha : 0 < a) (ht : 0 < t)
    (hA0 : 0 < A0) :
    deriv (fun t ↦ a * log (2 * A0 / (m * M / (m + M) * v ^ 2)) + 2 * a * log (cosh (v * t / (2 * a)))) t = v * tanh (v * t / (2 * a)) := by
  have hder : HasDerivAt (fun t ↦ a * log (2 * A0 / (m * M / (m + M) * v ^ 2)) + 2 * a * log (cosh (v * t / (2 * a)))) _ t :=
    (((((hasDerivAt_id' _).const_mul v).div_const (2 * a)).cosh.log (by positivity)).const_mul (2 * a)).const_add (a * log (2 * A0 / (m * M / (m + M) * v ^ 2)))
  rw [hder.deriv]
  rw [Real.tanh_eq_sinh_div_cosh]
  field_simp

/-- Subtracting M/m times the atom's final speed 2mv/(m + M) from the ion's incoming speed v gives the ion's final velocity after a head-on collision, (m − M)/(m + M)·v. -/
theorem ion_final_velocity_head_on (m M v : ℝ) (hm : 0 < m) (hM : 0 < M) (hv : 0 < v) :
    v - M / m * 2 * m * v / (m + M) = (m - M) / (m + M) * v := by
  field_simp
  ring

/-- The fraction of the ion's energy that is not transferred in a head-on collision, 1 − 4mM/(m + M)², equals the square of (m − M)/(m + M). -/
theorem one_sub_transfer_factor_eq_sq (m M : ℝ) (hm : 0 < m) (hM : 0 < M) :
    1 - 4 * m * M / (m + M) ^ 2 = ((m - M) / (m + M)) ^ 2 := by
  field_simp
  ring

end EnergyTransferInACollisionBetween
